import Mathlib

/-!
# Fin height and break-even height from gate capacitance slopes

Silicon fins (pitch Pf, height H, top-face weight η) have gated width per footprint (2H+η·width)/Pf; N stacked gate-wrapped sheets of thickness T (cell width Ps) have 2N(width+T)/Ps. With a common capacitance per area and length-independent end capacitances, this equals the slope of gate capacitance against gate length divided by a planar reference's slope z0. Fin arrays of widths a1, a2, sharing H and η, have slopes z1, z2; sheet arrays A, B of widths aA, aB, sharing N and T, have slopes zA, zB. Slope errors are independent with equal variance, so summed squared derivatives with respect to the slopes give first-order variances in units of that variance. The estimates are eEta (η), eHfree (H with η free), eH (H with η=0), eN (N), eT (T) and eHs (break-even height, where η=0 fins match array B). The factor kk rescales the sheets' capacitance per area.
-/

open Real

namespace FinHeightAndBreakEvenHeight

/-- For the estimated weight eEta of the fin top, the squared derivatives with respect to the slopes z0, z1 and z2 sum to (2Pf²/(a2 − a1)² + eEta²)/z0². -/
theorem top_weight_variance (z0 z1 z2 Pf a1 a2 eEta : ℝ) (hz0 : 0 < z0) (hz1 : 0 < z1) (hz2 : 0 < z2) (hPf : 0 < Pf)
    (ha1 : 0 < a1) (ha2 : 0 < a2) (hne : z0 * (a2 - a1) ≠ 0) (hne1 : (a2 - a1) ^ 2 ≠ 0)
    (eeEta : eEta = Pf * (z2 - z1) / (z0 * (a2 - a1))) :
    (deriv (fun z0 ↦ Pf * (z2 - z1) / (z0 * (a2 - a1))) z0) ^ 2 + (deriv (fun z1 ↦ Pf * (z2 - z1) / (z0 * (a2 - a1))) z1) ^ 2 + (deriv (fun z2 ↦ Pf * (z2 - z1) / (z0 * (a2 - a1))) z2) ^ 2 = (2 * Pf ^ 2 / (a2 - a1) ^ 2 + eEta ^ 2) / z0 ^ 2 := by
  subst eeEta
  have hder1 : HasDerivAt (fun z0 ↦ Pf * (z2 - z1) / (z0 * (a2 - a1))) _ z0 :=
    (hasDerivAt_const _ (Pf * (z2 - z1))).fun_div ((hasDerivAt_id' _).mul_const (a2 - a1)) hne
  have hder2 : HasDerivAt (fun z1 ↦ Pf * (z2 - z1) / (z0 * (a2 - a1))) _ z1 :=
    (((hasDerivAt_id' _).const_sub z2).const_mul Pf).div_const (z0 * (a2 - a1))
  have hder3 : HasDerivAt (fun z2 ↦ Pf * (z2 - z1) / (z0 * (a2 - a1))) _ z2 :=
    (((hasDerivAt_id' _).sub_const z1).const_mul Pf).div_const (z0 * (a2 - a1))
  rw [hder1.deriv, hder2.deriv, hder3.deriv]
  field_simp
  ring

/-- For the fin height eHfree, estimated with the top weight left free, the squared derivatives with respect to z0, z1 and z2 sum to (Pf²(a1² + a2²)/(4(a2 − a1)²) + eHfree²)/z0². -/
theorem fin_height_variance_with_free_top_weight (z0 z1 z2 Pf a1 a2 eHfree : ℝ) (hz0 : 0 < z0) (hz1 : 0 < z1) (hz2 : 0 < z2)
    (hPf : 0 < Pf) (ha1 : 0 < a1) (ha2 : 0 < a2) (hne : 2 * z0 * (a2 - a1) ≠ 0)
    (hne1 : 4 * (a2 - a1) ^ 2 ≠ 0)
    (eeHfree : eHfree = Pf * (a2 * z1 - a1 * z2) / (2 * z0 * (a2 - a1))) :
    (deriv (fun z0 ↦ Pf * (a2 * z1 - a1 * z2) / (2 * z0 * (a2 - a1))) z0) ^ 2 + (deriv (fun z1 ↦ Pf * (a2 * z1 - a1 * z2) / (2 * z0 * (a2 - a1))) z1) ^ 2 + (deriv (fun z2 ↦ Pf * (a2 * z1 - a1 * z2) / (2 * z0 * (a2 - a1))) z2) ^ 2 = (Pf ^ 2 * (a1 ^ 2 + a2 ^ 2) / (4 * (a2 - a1) ^ 2) + eHfree ^ 2) / z0 ^ 2 := by
  subst eeHfree
  have hder1 : HasDerivAt (fun z0 ↦ Pf * (a2 * z1 - a1 * z2) / (2 * z0 * (a2 - a1))) _ z0 :=
    (hasDerivAt_const _ (Pf * (a2 * z1 - a1 * z2))).fun_div (((hasDerivAt_id' _).const_mul 2).mul_const (a2 - a1)) hne
  have hder2 : HasDerivAt (fun z1 ↦ Pf * (a2 * z1 - a1 * z2) / (2 * z0 * (a2 - a1))) _ z1 :=
    ((((hasDerivAt_id' _).const_mul a2).sub_const (a1 * z2)).const_mul Pf).div_const (2 * z0 * (a2 - a1))
  have hder3 : HasDerivAt (fun z2 ↦ Pf * (a2 * z1 - a1 * z2) / (2 * z0 * (a2 - a1))) _ z2 :=
    ((((hasDerivAt_id' _).const_mul a1).const_sub (a2 * z1)).const_mul Pf).div_const (2 * z0 * (a2 - a1))
  rw [hder1.deriv, hder2.deriv, hder3.deriv]
  field_simp
  ring

/-- For the fin height eH = Pf(z1 + z2)/(4z0), estimated with a non-conducting top, the squared derivatives with respect to z0, z1 and z2 sum to (Pf²/8 + eH²)/z0². -/
theorem fin_height_variance_with_masked_top (z0 z1 z2 Pf eH : ℝ) (hz0 : 0 < z0) (hz1 : 0 < z1) (hz2 : 0 < z2) (hPf : 0 < Pf)
    (eeH : eH = Pf * (z1 + z2) / (4 * z0)) :
    (deriv (fun z0 ↦ Pf * (z1 + z2) / (4 * z0)) z0) ^ 2 + (deriv (fun z1 ↦ Pf * (z1 + z2) / (4 * z0)) z1) ^ 2 + (deriv (fun z2 ↦ Pf * (z1 + z2) / (4 * z0)) z2) ^ 2 = (Pf ^ 2 / 8 + eH ^ 2) / z0 ^ 2 := by
  subst eeH
  have hder1 : HasDerivAt (fun z0 ↦ Pf * (z1 + z2) / (4 * z0)) _ z0 :=
    (hasDerivAt_const _ (Pf * (z1 + z2))).fun_div ((hasDerivAt_id' _).const_mul 4) (by positivity)
  have hder2 : HasDerivAt (fun z1 ↦ Pf * (z1 + z2) / (4 * z0)) _ z1 :=
    (((hasDerivAt_id' _).add_const z2).const_mul Pf).div_const (4 * z0)
  have hder3 : HasDerivAt (fun z2 ↦ Pf * (z1 + z2) / (4 * z0)) _ z2 :=
    (((hasDerivAt_id' _).const_add z1).const_mul Pf).div_const (4 * z0)
  rw [hder1.deriv, hder2.deriv, hder3.deriv]
  ring

/-- For the estimated number of sheets eN, the squared derivatives with respect to z0, zA and zB sum to (Ps²/(2(aB − aA)²) + eN²)/z0². -/
theorem sheet_count_variance (z0 zA Ps aA zB aB eN : ℝ) (hz0 : 0 < z0) (hzA : 0 < zA) (hPs : 0 < Ps) (haA : 0 < aA)
    (hzB : 0 < zB) (haB : 0 < aB) (hne : 2 * z0 * (aB - aA) ≠ 0)
    (hne1 : 2 * (aB - aA) ^ 2 ≠ 0) (eeN : eN = Ps * (zB - zA) / (2 * z0 * (aB - aA))) :
    (deriv (fun z0 ↦ Ps * (zB - zA) / (2 * z0 * (aB - aA))) z0) ^ 2 + (deriv (fun zA ↦ Ps * (zB - zA) / (2 * z0 * (aB - aA))) zA) ^ 2 + (deriv (fun zB ↦ Ps * (zB - zA) / (2 * z0 * (aB - aA))) zB) ^ 2 = (Ps ^ 2 / (2 * (aB - aA) ^ 2) + eN ^ 2) / z0 ^ 2 := by
  subst eeN
  have hder1 : HasDerivAt (fun z0 ↦ Ps * (zB - zA) / (2 * z0 * (aB - aA))) _ z0 :=
    (hasDerivAt_const _ (Ps * (zB - zA))).fun_div (((hasDerivAt_id' _).const_mul 2).mul_const (aB - aA)) hne
  have hder2 : HasDerivAt (fun zA ↦ Ps * (zB - zA) / (2 * z0 * (aB - aA))) _ zA :=
    (((hasDerivAt_id' _).const_sub zB).const_mul Ps).div_const (2 * z0 * (aB - aA))
  have hder3 : HasDerivAt (fun zB ↦ Ps * (zB - zA) / (2 * z0 * (aB - aA))) _ zB :=
    (((hasDerivAt_id' _).sub_const zA).const_mul Ps).div_const (2 * z0 * (aB - aA))
  rw [hder1.deriv, hder2.deriv, hder3.deriv]
  field_simp
  ring

/-- For the estimated sheet thickness, the squared derivatives with respect to zA and zB sum to (aB − aA)²(wA² + wB²)/(z0²(wB − wA)⁴), where wA = zA/z0 and wB = zB/z0 are the measured widths per footprint. -/
theorem sheet_thickness_variance (z0 zA aA zB aB : ℝ) (hz0 : 0 < z0) (hzA : 0 < zA) (haA : 0 < aA) (hzB : 0 < zB)
    (haB : 0 < aB) (hne : zB - zA ≠ 0) (hne1 : z0 ^ 2 * (zB / z0 - zA / z0) ^ 4 ≠ 0) :
    (deriv (fun zA ↦ (aB * zA - aA * zB) / (zB - zA)) zA) ^ 2 + (deriv (fun zB ↦ (aB * zA - aA * zB) / (zB - zA)) zB) ^ 2 = (aB - aA) ^ 2 * ((zA / z0) ^ 2 + (zB / z0) ^ 2) / (z0 ^ 2 * (zB / z0 - zA / z0) ^ 4) := by
  have hder1 : HasDerivAt (fun zA ↦ (aB * zA - aA * zB) / (zB - zA)) _ zA :=
    (((hasDerivAt_id' _).const_mul aB).sub_const (aA * zB)).fun_div ((hasDerivAt_id' _).const_sub zB) hne
  have hder2 : HasDerivAt (fun zB ↦ (aB * zA - aA * zB) / (zB - zA)) _ zB :=
    (((hasDerivAt_id' _).const_mul aA).const_sub (aB * zA)).fun_div ((hasDerivAt_id' _).sub_const zA) hne
  rw [hder1.deriv, hder2.deriv]
  field_simp
  ring

/-- The break-even height of masked fins against array B, computed as eN(aB + eT)·Pf/Ps from the unrounded sheet count and the thickness, equals the value eHs = Pf·zB/(2z0) obtained directly from the slopes. -/
theorem break_even_height_from_geometry_eq_from_slopes (z0 zA Pf Ps aA zB aB eHs eN eT : ℝ) (hz0 : 0 < z0) (hzA : 0 < zA) (hPf : 0 < Pf)
    (hPs : 0 < Ps) (haA : 0 < aA) (hzB : 0 < zB) (haB : 0 < aB)
    (hne : 2 * z0 * (aB - aA) ≠ 0) (hne1 : zB - zA ≠ 0) (eeHs : eHs = Pf * zB / (2 * z0))
    (eeN : eN = Ps * (zB - zA) / (2 * z0 * (aB - aA)))
    (eeT : eT = (aB * zA - aA * zB) / (zB - zA)) :
    eN * (aB + eT) * Pf / Ps = eHs := by
  subst eeT eeN eeHs
  grind

/-- For the break-even height eHs, the squared derivatives with respect to z0 and zB sum to (Pf²/4 + eHs²)/z0². -/
theorem break_even_height_variance (z0 Pf zB eHs : ℝ) (hz0 : 0 < z0) (hPf : 0 < Pf) (hzB : 0 < zB)
    (eeHs : eHs = Pf * zB / (2 * z0)) :
    (deriv (fun z0 ↦ Pf * zB / (2 * z0)) z0) ^ 2 + (deriv (fun zB ↦ Pf * zB / (2 * z0)) zB) ^ 2 = (Pf ^ 2 / 4 + eHs ^ 2) / z0 ^ 2 := by
  subst eeHs
  have hder1 : HasDerivAt (fun z0 ↦ Pf * zB / (2 * z0)) _ z0 :=
    (hasDerivAt_const _ (Pf * zB)).fun_div ((hasDerivAt_id' _).const_mul 2) (by positivity)
  have hder2 : HasDerivAt (fun zB ↦ Pf * zB / (2 * z0)) _ zB :=
    ((hasDerivAt_id' _).const_mul Pf).div_const (2 * z0)
  rw [hder1.deriv, hder2.deriv]
  ring

/-- The derivatives of the fin height eH and the break-even height eHs with respect to z0, the only slope they share, have the product eH·eHs/z0². This is their first-order covariance in units of the slope variance. -/
theorem fin_and_break_even_height_covariance (z0 z1 z2 Pf zB eH eHs : ℝ) (hz0 : 0 < z0) (hz1 : 0 < z1) (hz2 : 0 < z2) (hPf : 0 < Pf)
    (hzB : 0 < zB) (eeH : eH = Pf * (z1 + z2) / (4 * z0)) (eeHs : eHs = Pf * zB / (2 * z0)) :
    deriv (fun z0 ↦ Pf * (z1 + z2) / (4 * z0)) z0 * deriv (fun z0 ↦ Pf * zB / (2 * z0)) z0 = eH * eHs / z0 ^ 2 := by
  subst eeHs eeH
  have hder1 : HasDerivAt (fun z0 ↦ Pf * (z1 + z2) / (4 * z0)) _ z0 :=
    (hasDerivAt_const _ (Pf * (z1 + z2))).fun_div ((hasDerivAt_id' _).const_mul 4) (by positivity)
  have hder2 : HasDerivAt (fun z0 ↦ Pf * zB / (2 * z0)) _ z0 :=
    (hasDerivAt_const _ (Pf * zB)).fun_div ((hasDerivAt_id' _).const_mul 2) (by positivity)
  rw [hder1.deriv, hder2.deriv]
  ring

/-- Multiplying both sheet slopes by the same positive factor kk leaves the estimated sheet thickness eT unchanged. -/
theorem sheet_thickness_invariant_under_capacitance_scaling (zA aA kk zB aB eT : ℝ) (hzA : 0 < zA) (haA : 0 < aA) (hkk : 0 < kk) (hzB : 0 < zB)
    (haB : 0 < aB) (hne : zB - zA ≠ 0) (hne1 : kk * zB - kk * zA ≠ 0)
    (eeT : eT = (aB * zA - aA * zB) / (zB - zA)) :
    (aB * (kk * zA) - aA * (kk * zB)) / (kk * zB - kk * zA) = eT := by
  subst eeT
  field_simp

/-- Multiplying both sheet slopes by the same positive factor kk, with the reference slope fixed, multiplies the estimated number of sheets eN by kk. -/
theorem sheet_count_scales_with_capacitance (z0 zA Ps aA kk zB aB eN : ℝ) (hz0 : 0 < z0) (hzA : 0 < zA) (hPs : 0 < Ps) (haA : 0 < aA)
    (hkk : 0 < kk) (hzB : 0 < zB) (haB : 0 < aB) (hne : 2 * z0 * (aB - aA) ≠ 0)
    (eeN : eN = Ps * (zB - zA) / (2 * z0 * (aB - aA))) :
    Ps * (kk * zB - kk * zA) / (2 * z0 * (aB - aA)) = kk * eN := by
  subst eeN
  ring

end FinHeightAndBreakEvenHeight
